import Mathlib

/-!
# Alloy composition from two diffraction oscillation frequencies, and its error

A binary AC and an alloy A₁₋ₓBₓC grow by monolayers; all cations stick, and scattering is kinematic. Their electron diffraction intensities oscillate at the layer rates pa and pt (cation flux over site density); at equal A flux and site density, x = 1 − pa/pt. th is the growing layer's coverage; p0, p1 are surface fractions exposed at levels 0, 1.

sa, st are the standard deviations of pa, pt, and kap their correlation coefficient; uu = sa/pa, vv = st/pt. For a rate read as cnt periods in duration dur, sa instead means the timing error of each bounding minimum. In the four-outcome model the readings are pa(1 ± uu), pt(1 ± vv), with independent, equally likely signs.

ja, n1 are the binary run's A flux and site density; jc, n2 the alloy run's; jb is its B flux.
-/

open Real

namespace AlloyCompositionFromTwoDiffractionOscillation

/-- At the phase difference π between adjacent levels, the relative specular intensity 1 − 4·th·(1 − th)·sin²(π/2) of a two-level surface equals (1 − 2·th)². -/
theorem two_level_intensity_at_antiphase (th : ℝ) (hth : 0 < th) :
    1 - 4 * th * (1 - th) * (sin (π / 2)) ^ 2 = (1 - 2 * th) ^ 2 := by
  simp
  ring

/-- Moving a surface with fractions p0, p1 and 1 − p0 − p1 at levels 0, 1 and 2 up by one level raises its mean height by one monolayer. -/
theorem three_level_shift_raises_mean_height_by_one (p0 p1 : ℝ) (hp0 : 0 < p0) (hp1 : 0 < p1) :
    p0 + 2 * p1 + 3 * (1 - p0 - p1) - (p1 + 2 * (1 - p0 - p1)) = 1 := by
  ring

/-- The derivative of the composition x = 1 − pa/pt with respect to the binary rate pa is −(pa/pt)/pa, that is, −(1 − x)/pa. -/
theorem composition_deriv_binary_rate (pa pt : ℝ) (hpa : 0 < pa) (hpt : 0 < pt) :
    deriv (fun pa ↦ 1 - pa / pt) pa = (-(pa / pt)) / pa := by
  have hder : HasDerivAt (fun pa ↦ 1 - pa / pt) _ pa :=
    ((hasDerivAt_id' _).div_const pt).const_sub 1
  rw [hder.deriv]
  field_simp

/-- The derivative of the composition x = 1 − pa/pt with respect to the alloy rate pt is (pa/pt)/pt, that is, (1 − x)/pt. -/
theorem composition_deriv_alloy_rate (pa pt : ℝ) (hpa : 0 < pa) (hpt : 0 < pt) :
    deriv (fun pt ↦ 1 - pa / pt) pt = pa / pt / pt := by
  have hder : HasDerivAt (fun pt ↦ 1 - pa / pt) _ pt :=
    ((hasDerivAt_const _ pa).fun_div (hasDerivAt_id' _) (by positivity)).const_sub 1
  rw [hder.deriv]
  ring

/-- For rate errors with positive correlation coefficient kap, the first-order expression for the variance of x = 1 − pa/pt equals (1 − x)²·((sa/pa)² + (st/pt)² − 2·kap·(sa/pa)·(st/pt)). -/
theorem first_order_composition_variance_with_correlation (kap pa pt sa st : ℝ) (hkap : 0 < kap) (hpa : 0 < pa) (hpt : 0 < pt) (hsa : 0 < sa)
    (hst : 0 < st) :
    (deriv (fun pa ↦ 1 - pa / pt) pa * sa) ^ 2 + (deriv (fun pt ↦ 1 - pa / pt) pt * st) ^ 2 + 2 * kap * sa * st * deriv (fun pa ↦ 1 - pa / pt) pa * deriv (fun pt ↦ 1 - pa / pt) pt = (pa / pt) ^ 2 * ((sa / pa) ^ 2 + (st / pt) ^ 2 - 2 * kap * (sa / pa) * (st / pt)) := by
  have hder1 : HasDerivAt (fun pa ↦ 1 - pa / pt) _ pa :=
    ((hasDerivAt_id' _).div_const pt).const_sub 1
  have hder2 : HasDerivAt (fun pt ↦ 1 - pa / pt) _ pt :=
    ((hasDerivAt_const _ pa).fun_div (hasDerivAt_id' _) (by positivity)).const_sub 1
  rw [hder1.deriv, hder2.deriv]
  field_simp
  ring

/-- For independent errors, the first-order variance of pa/pt, the alloy's fraction of the reference binary's cation, equals (pa/pt)² times the sum of the squared relative errors of the two rates. -/
theorem first_order_variance_of_rate_ratio (pa pt sa st : ℝ) (hpa : 0 < pa) (hpt : 0 < pt) (hsa : 0 < sa) (hst : 0 < st) :
    (deriv (fun pa ↦ pa / pt) pa * sa) ^ 2 + (deriv (fun pt ↦ pa / pt) pt * st) ^ 2 = (pa / pt) ^ 2 * ((sa / pa) ^ 2 + (st / pt) ^ 2) := by
  have hder1 : HasDerivAt (fun pa ↦ pa / pt) _ pa :=
    (hasDerivAt_id' _).div_const pt
  have hder2 : HasDerivAt (fun pt ↦ pa / pt) _ pt :=
    (hasDerivAt_const _ pa).fun_div (hasDerivAt_id' _) (by positivity)
  rw [hder1.deriv, hder2.deriv]
  field_simp
  ring

/-- The mean of 1/(1 + vv)² and 1/(1 − vv)², the inverse squares of the two alloy readings in units of the true rate, is (1 + vv²)/(1 − vv²)². -/
theorem mean_inverse_square_of_two_valued_reading (vv : ℝ) (hvv : 0 < vv) (hne : (1 - vv) ^ 2 ≠ 0) (hne1 : (1 - vv ^ 2) ^ 2 ≠ 0) :
    (1 / (1 + vv) ^ 2 + 1 / (1 - vv) ^ 2) / 2 = (1 + vv ^ 2) / (1 - vv ^ 2) ^ 2 := by
  grind

/-- One minus the mean of the four ratios (1 ± uu)/(1 ± vv) equals −vv²/(1 − vv²). This is the bias of the estimated composition in the four-outcome model, divided by 1 − x. -/
theorem four_outcome_scaled_bias (uu vv : ℝ) (huu : 0 < uu) (hvv : 0 < vv) (hne : 1 - vv ≠ 0) (hne1 : 1 - vv ^ 2 ≠ 0) :
    1 - ((1 + uu) / (1 + vv) + (1 + uu) / (1 - vv) + (1 - uu) / (1 + vv) + (1 - uu) / (1 - vv)) / 4 = (-vv ^ 2) / (1 - vv ^ 2) := by
  field_simp
  ring

/-- The mean square of the four ratios (1 ± uu)/(1 ± vv), minus their squared mean 1/(1 − vv²)², equals (uu² + vv² + uu²·vv²)/(1 − vv²)². This is the variance of the estimated composition in the four-outcome model, divided by (1 − x)². -/
theorem four_outcome_scaled_variance (uu vv : ℝ) (huu : 0 < uu) (hvv : 0 < vv) (hne : 1 - vv ≠ 0)
    (hne1 : (1 - vv ^ 2) ^ 2 ≠ 0) :
    (((1 + uu) / (1 + vv)) ^ 2 + ((1 + uu) / (1 - vv)) ^ 2 + ((1 - uu) / (1 + vv)) ^ 2 + ((1 - uu) / (1 - vv)) ^ 2) / 4 - 1 / (1 - vv ^ 2) ^ 2 = (uu ^ 2 + vv ^ 2 + uu ^ 2 * vv ^ 2) / (1 - vv ^ 2) ^ 2 := by
  grind

/-- The numerator uu² + vv² + uu²·vv² of the scaled four-outcome variance, divided by the scaled first-order variance uu² + vv², equals 1 + uu²·vv²/(uu² + vv²). -/
theorem four_outcome_variance_numerator_over_first_order (uu vv : ℝ) (huu : 0 < uu) (hvv : 0 < vv) :
    (uu ^ 2 + vv ^ 2 + uu ^ 2 * vv ^ 2) / (uu ^ 2 + vv ^ 2) = 1 + uu ^ 2 * vv ^ 2 / (uu ^ 2 + vv ^ 2) := by
  field_simp

/-- If the A flux or site density changes between the runs, the estimate 1 − r, with rate ratio r = (ja/n1)/((jc + jb)/n2), minus the true composition jb/(jc + jb) equals r·((jc/ja)·(n1/n2) − 1). -/
theorem composition_shift_from_changed_flux_or_site_density (ja jb jc n1 n2 : ℝ) (hja : 0 < ja) (hjb : 0 < jb) (hjc : 0 < jc) (hn1 : 0 < n1)
    (hn2 : 0 < n2) :
    1 - ja / n1 / ((jc + jb) / n2) - jb / (jc + jb) = ja / n1 / ((jc + jb) / n2) * (jc / ja * (n1 / n2) - 1) := by
  field_simp
  ring

/-- If each of the two minima bounding the duration dur has an independent timing error with standard deviation sa, the first-order relative variance of the rate cnt/dur equals (√2·sa/dur)². -/
theorem relative_variance_of_rate_from_timing_error (sa dur cnt : ℝ) (hsa : 0 < sa) (hdur : 0 < dur) (hcnt : 0 < cnt) :
    2 * (deriv (fun dur ↦ cnt / dur) dur * sa) ^ 2 / (cnt / dur) ^ 2 = (√2 * sa / dur) ^ 2 := by
  have hder : HasDerivAt (fun dur ↦ cnt / dur) _ dur :=
    (hasDerivAt_const _ cnt).fun_div (hasDerivAt_id' _) (by positivity)
  rw [hder.deriv]
  field_simp
  rw [Real.sq_sqrt (by positivity)]
  ring

end AlloyCompositionFromTwoDiffractionOscillation
